import Mathlib

/-!
# Purging NF₃ from a room with recirculated supply air

NF₃ is purged from a room with constant airflow, equal inflow and outflow, and no remaining source. A share 1/k of the supply mixes with the room air (k is the mixing factor); the rest passes straight to the return. A fraction x of the supply is recirculated return air, the rest make-up air. The return loop removes no NF₃ and has no delay or storage.

The NF₃ concentrations are u in the room, f in the make-up air (constant) and S in the supply, so the return air carries u/k + (1 − 1/k)S. With room volume V and supply flow Q, the room balance is V du/dt = −(Q/k)(u − S). The effective mixing factor k(u − f)/(u − S) replaces k when this balance is written with u − f. The theorems take k, u, f positive and denominators nonzero.
-/

open Real

namespace PurgingNfFromARoomWith

/-- For a recirculated fraction x > 0, the supply concentration S = f + (x/k)(u − f)/(1 − x + x/k) satisfies the blend equation: it equals x times the return concentration plus 1 − x times the make-up concentration. -/
theorem supply_concentration_satisfies_blend_equation (k u f x S : ℝ) (hk : 0 < k) (hu : 0 < u) (hf : 0 < f) (hx : 0 < x)
    (hne : 1 - x + x / k ≠ 0) (eS : S = f + x / k * (u - f) / (1 - x + x / k)) :
    S = x * (u / k + (1 - 1 / k) * S) + (1 - x) * f := by
  subst eS
  grind

/-- At fixed room and make-up concentrations, the derivative of the supply concentration with respect to the recirculated fraction x is (u − f)/k at x = 0. -/
theorem supply_concentration_slope_at_zero_recirculation (k u f : ℝ) (hk : 0 < k) (hu : 0 < u) (hf : 0 < f) (hne : 1 - 0 + 0 / k ≠ 0) :
    deriv (fun x ↦ f + x / k * (u - f) / (1 - x + x / k)) 0 = (u - f) / k := by
  have hder : HasDerivAt (fun x ↦ f + x / k * (u - f) / (1 - x + x / k)) _ 0 :=
    ((((hasDerivAt_id' _).div_const k).mul_const (u - f)).fun_div (((hasDerivAt_id' _).const_sub 1).fun_add ((hasDerivAt_id' _).div_const k)) (by positivity)).const_add f
  rw [hder.deriv]
  ring

/-- When the room and make-up concentrations differ, the effective mixing factor k(u − f)/(u − S), with S = f + (x/k)(u − f)/(1 − x + x/k), has derivative 1 with respect to the recirculated fraction x at x = 0. -/
theorem effective_mixing_factor_slope_one_at_zero_recirculation (k u f : ℝ) (hk : 0 < k) (hu : 0 < u) (hf : 0 < f)
    (hne : u - (f + 0 / k * (u - f) / (1 - 0 + 0 / k)) ≠ 0) (hne1 : 1 - 0 + 0 / k ≠ 0) :
    deriv (fun x ↦ k * (u - f) / (u - (f + x / k * (u - f) / (1 - x + x / k)))) 0 = 1 := by
  have hder : HasDerivAt (fun x ↦ k * (u - f) / (u - (f + x / k * (u - f) / (1 - x + x / k)))) _ 0 :=
    (hasDerivAt_const _ (k * (u - f))).fun_div ((((((hasDerivAt_id' _).div_const k).mul_const (u - f)).fun_div (((hasDerivAt_id' _).const_sub 1).fun_add ((hasDerivAt_id' _).div_const k)) (by positivity)).const_add f).const_sub u) (by positivity)
  rw [hder.deriv]
  grind

/-- For x > 0 and the supply concentration S that solves the blend equation, the difference between the room and supply concentrations is (1 − x)/(1 − x + x/k) times the difference between the room and make-up concentrations. -/
theorem room_excess_over_supply_proportional_to_excess_over_makeup (k u f x S : ℝ) (hk : 0 < k) (hu : 0 < u) (hf : 0 < f) (hx : 0 < x)
    (hne : 1 - x + x / k ≠ 0) (eS : S = f + x / k * (u - f) / (1 - x + x / k)) :
    u - S = (1 - x) / (1 - x + x / k) * (u - f) := by
  subst eS
  grind

/-- For x > 0 and the supply concentration S that solves the blend equation, the NF₃ removed from the room per unit volume of supply air, (u − S)/k, equals the make-up fraction 1 − x times the difference between the return and make-up concentrations. -/
theorem room_removal_eq_makeup_fraction_mul_return_excess (k u f x S : ℝ) (hk : 0 < k) (hu : 0 < u) (hf : 0 < f) (hx : 0 < x)
    (hne : 1 - x + x / k ≠ 0) (eS : S = f + x / k * (u - f) / (1 - x + x / k)) :
    (u - S) / k = (1 - x) * (u / k + (1 - 1 / k) * S - f) := by
  subst eS
  grind

end PurgingNfFromARoomWith
